import Mathlib

/-!
# Fermi resonance: slope of the degeneracy-corrected shift and the resonant second-order energy

A non-rotating molecule is modelled as harmonic oscillators with cubic coupling; energies are wavenumbers. For two coupled levels, eps is half the absolute zeroth-order gap and k is the magnitude of the coupling matrix element. Degeneracy-corrected second-order perturbation theory (DCPT2) replaces the shift magnitude k²/(2·eps) by the exact two-level value √(eps² + k²) − eps.

For a Fermi resonance 2ω_r ≈ ω_s between modes r and s with harmonic wavenumbers ω_r and ω_s, the coupling is ½φ·q_r²·q_s, with cubic constant φ and dimensionless normal coordinates q_r, q_s. The vibrational quantum numbers of r and s are v and u, treated as real variables. With Δ = 2ω_r − ω_s, the resonant partners |v−2, u+1⟩ and |v+2, u−1⟩ contribute φ²/(32Δ) times v(v−1)(u+1) − (v+1)(v+2)u to the second-order energy of |v, u⟩.
-/

open Real

namespace FermiResonanceSlopeOfTheDegeneracy

/-- For positive half-gap eps and fixed positive coupling k, the derivative of the DCPT2 shift magnitude √(eps² + k²) − eps with respect to eps is eps/√(eps² + k²) − 1. -/
theorem dcpt2_shift_deriv_wrt_half_gap (eps k : ℝ) (heps : 0 < eps) (hk : 0 < k) :
    deriv (fun eps ↦ √(eps ^ 2 + k ^ 2) - eps) eps = eps / √(eps ^ 2 + k ^ 2) - 1 := by
  have hder : HasDerivAt (fun eps ↦ √(eps ^ 2 + k ^ 2) - eps) _ eps :=
    ((((hasDerivAt_id' _).fun_pow 2).add_const (k ^ 2)).sqrt (by positivity)).fun_sub (hasDerivAt_id' _)
  rw [hder.deriv]
  ring

/-- For positive v and u, the quantum-number factor v(v−1)(u+1) − (v+1)(v+2)u of the resonant second-order energy equals (v + ½)² − 4(v + ½)(u + ½) + ¾. -/
theorem resonant_energy_factor_in_half_integer_quantum_numbers (v u : ℝ) (hv : 0 < v) (hu : 0 < u) :
    v * (v - 1) * (u + 1) - (v + 1) * (v + 2) * u = (v + 1 / 2) ^ 2 - 4 * (v + 1 / 2) * (u + 1 / 2) + 3 / 4 := by
  ring

end FermiResonanceSlopeOfTheDegeneracy
